import Mathlib

/-!
# Uniform and two-layer drift regions of a Schottky rectifier: doping and on-resistance

The n-type drift layer of a Schottky rectifier is one-dimensional, with fully ionised donors, constant permittivity epsS and constant electron mobility muS; qS is the elementary charge. When blocking, it is fully depleted and drops the voltage VS, reaching the field limit EcS at the junction (x = 0). For thickness W and donor density N, Poisson's equation reads dE/dx = −qS·N/epsS; a uniform layer has specific on-resistance W/(qS·muS·N).

The scales are W0S = VS/EcS (thickness), N0S = epsS·EcS²/(qS·VS) (density) and R0S = VS²/(epsS·muS·EcS³) (specific on-resistance). Field derivatives are taken in y = x/W. In a uniform punch-through layer the field at the ideally conducting substrate is sp·EcS; WpS is its thickness, NpS its donor density, and rp its specific on-resistance divided by R0S. The two-layer design stacks two uniform layers between junction and substrate.
-/

open Real

namespace UniformAndTwoLayerDriftRegions

/-- A uniform layer of thickness W0S and donor density N0S has the specific on-resistance R0S = VS²/(epsS·muS·EcS³). -/
theorem resistance_of_scale_layer (epsS muS EcS VS qS N0S R0S W0S : ℝ) (hepsS : 0 < epsS) (hmuS : 0 < muS) (hEcS : 0 < EcS)
    (hVS : 0 < VS) (hqS : 0 < qS) (eN0S : N0S = epsS * EcS ^ 2 / (qS * VS))
    (eR0S : R0S = VS ^ 2 / (epsS * muS * EcS ^ 3)) (eW0S : W0S = VS / EcS) :
    W0S / (qS * muS * N0S) = R0S := by
  subst eW0S eR0S eN0S
  field_simp

/-- For the triangular field EcS·(1 − y) in a layer of thickness 2·W0S, Poisson's equation gives the uniform donor density N0S/2. -/
theorem triangular_field_doping (y epsS EcS VS qS N0S W0S : ℝ) (hy : 0 < y) (hepsS : 0 < epsS) (hEcS : 0 < EcS)
    (hVS : 0 < VS) (hqS : 0 < qS) (eN0S : N0S = epsS * EcS ^ 2 / (qS * VS))
    (eW0S : W0S = VS / EcS) :
    (-epsS) / qS * deriv (fun y ↦ EcS * (1 - y)) y / (2 * W0S) = N0S / 2 := by
  subst eW0S eN0S
  have hder : HasDerivAt (fun y ↦ EcS * (1 - y)) _ y :=
    ((hasDerivAt_id' _).const_sub 1).const_mul EcS
  rw [hder.deriv]
  field_simp

/-- For the trapezoidal field EcS·(1 − (1 − sp)·y) with sp > 0, in a layer of thickness WpS = 2·W0S/(1 + sp), Poisson's equation gives the uniform donor density NpS = (1 − sp²)·N0S/2. -/
theorem punch_through_field_doping (y sp epsS EcS VS qS N0S NpS W0S WpS : ℝ) (hy : 0 < y) (hsp : 0 < sp) (hepsS : 0 < epsS)
    (hEcS : 0 < EcS) (hVS : 0 < VS) (hqS : 0 < qS) (eN0S : N0S = epsS * EcS ^ 2 / (qS * VS))
    (eNpS : NpS = (1 - sp ^ 2) * N0S / 2) (eW0S : W0S = VS / EcS)
    (eWpS : WpS = 2 * W0S / (1 + sp)) :
    (-epsS) / qS * deriv (fun y ↦ EcS * (1 - (1 - sp) * y)) y / WpS = NpS := by
  subst eWpS eW0S eNpS eN0S
  have hder : HasDerivAt (fun y ↦ EcS * (1 - (1 - sp) * y)) _ y :=
    (((hasDerivAt_id' _).const_mul (1 - sp)).const_sub 1).const_mul EcS
  rw [hder.deriv]
  field_simp
  ring

/-- For sp > 0 and sp ≠ 1, the punch-through layer of thickness WpS and donor density NpS has the specific on-resistance rp·R0S, with rp = 4/((1 + sp)²·(1 − sp)). -/
theorem punch_through_on_resistance (sp epsS muS EcS VS qS N0S NpS R0S W0S WpS rp : ℝ) (hsp : 0 < sp) (hepsS : 0 < epsS)
    (hmuS : 0 < muS) (hEcS : 0 < EcS) (hVS : 0 < VS) (hqS : 0 < qS)
    (hne : (1 + sp) ^ 2 * (1 - sp) ≠ 0) (hne1 : qS * muS * NpS ≠ 0)
    (eN0S : N0S = epsS * EcS ^ 2 / (qS * VS)) (eNpS : NpS = (1 - sp ^ 2) * N0S / 2)
    (eR0S : R0S = VS ^ 2 / (epsS * muS * EcS ^ 3)) (eW0S : W0S = VS / EcS)
    (eWpS : WpS = 2 * W0S / (1 + sp)) (erp : rp = 4 / ((1 + sp) ^ 2 * (1 - sp))) :
    WpS / (qS * muS * NpS) = rp * R0S := by
  subst erp eWpS eW0S eR0S eNpS eN0S
  grind

/-- For sp > 0, the denominator (1 + sp)²·(1 − sp) of the punch-through resistance has the derivative (1 + sp)·(1 − 3·sp) with respect to sp. -/
theorem derivative_of_punch_through_resistance_denominator (sp : ℝ) (hsp : 0 < sp) :
    deriv (fun sp ↦ (1 + sp) ^ 2 * (1 - sp)) sp = (1 + sp) * (1 - 3 * sp) := by
  have hder : HasDerivAt (fun sp ↦ (1 + sp) ^ 2 * (1 - sp)) _ sp :=
    (((hasDerivAt_id' _).const_add 1).fun_pow 2).fun_mul ((hasDerivAt_id' _).const_sub 1)
  rw [hder.deriv]
  ring

/-- At sp = 1/3 the punch-through layer has the thickness 3·W0S/2. -/
theorem punch_through_thickness_at_one_third (EcS VS W0S : ℝ) (hEcS : 0 < EcS) (hVS : 0 < VS) (eW0S : W0S = VS / EcS) :
    2 * (VS / EcS) / (1 + 1 / 3) = 3 * W0S / 2 := by
  subst eW0S
  ring

/-- At sp = 1/3 the punch-through layer has the donor density 4·N0S/9. -/
theorem punch_through_doping_at_one_third (epsS EcS VS qS N0S : ℝ) (hepsS : 0 < epsS) (hEcS : 0 < EcS) (hVS : 0 < VS)
    (hqS : 0 < qS) (eN0S : N0S = epsS * EcS ^ 2 / (qS * VS)) :
    (1 - (1 / 3) ^ 2) * (epsS * EcS ^ 2 / (qS * VS)) / 2 = 4 * N0S / 9 := by
  subst eN0S
  ring

/-- The junction-side layer of the two-layer design, with thickness 6·W0S/5 and donor density 5·N0S/12, lowers the field by EcS/2. -/
theorem junction_side_layer_field_drop (epsS EcS VS qS N0S W0S : ℝ) (hepsS : 0 < epsS) (hEcS : 0 < EcS) (hVS : 0 < VS)
    (hqS : 0 < qS) (eN0S : N0S = epsS * EcS ^ 2 / (qS * VS)) (eW0S : W0S = VS / EcS) :
    qS / epsS * (5 * N0S / 12) * (6 * W0S / 5) = EcS / 2 := by
  subst eW0S eN0S
  field_simp
  ring

/-- The substrate-side layer of the two-layer design, with thickness 2·W0S/5 and donor density 5·N0S/4, lowers the field by EcS/2. -/
theorem substrate_side_layer_field_drop (epsS EcS VS qS N0S W0S : ℝ) (hepsS : 0 < epsS) (hEcS : 0 < EcS) (hVS : 0 < VS)
    (hqS : 0 < qS) (eN0S : N0S = epsS * EcS ^ 2 / (qS * VS)) (eW0S : W0S = VS / EcS) :
    qS / epsS * (5 * N0S / 4) * (2 * W0S / 5) = EcS / 2 := by
  subst eW0S eN0S
  field_simp
  ring

/-- The junction-side layer, with thickness 6·W0S/5 and donor density 5·N0S/12, has the specific on-resistance 72·R0S/25. -/
theorem junction_side_layer_on_resistance (epsS muS EcS VS qS N0S R0S W0S : ℝ) (hepsS : 0 < epsS) (hmuS : 0 < muS) (hEcS : 0 < EcS)
    (hVS : 0 < VS) (hqS : 0 < qS) (eN0S : N0S = epsS * EcS ^ 2 / (qS * VS))
    (eR0S : R0S = VS ^ 2 / (epsS * muS * EcS ^ 3)) (eW0S : W0S = VS / EcS) :
    6 * W0S / 5 / (qS * muS * 5 * N0S / 12) = 72 * R0S / 25 := by
  subst eW0S eR0S eN0S
  field_simp
  ring

/-- The substrate-side layer, with thickness 2·W0S/5 and donor density 5·N0S/4, has the specific on-resistance 8·R0S/25. -/
theorem substrate_side_layer_on_resistance (epsS muS EcS VS qS N0S R0S W0S : ℝ) (hepsS : 0 < epsS) (hmuS : 0 < muS) (hEcS : 0 < EcS)
    (hVS : 0 < VS) (hqS : 0 < qS) (eN0S : N0S = epsS * EcS ^ 2 / (qS * VS))
    (eR0S : R0S = VS ^ 2 / (epsS * muS * EcS ^ 3)) (eW0S : W0S = VS / EcS) :
    2 * W0S / 5 / (qS * muS * 5 * N0S / 4) = 8 * R0S / 25 := by
  subst eW0S eR0S eN0S
  field_simp
  ring

/-- The specific on-resistances of the junction-side and substrate-side layers add up to 16·R0S/5. -/
theorem two_layer_total_on_resistance (epsS muS EcS VS qS N0S R0S W0S : ℝ) (hepsS : 0 < epsS) (hmuS : 0 < muS) (hEcS : 0 < EcS)
    (hVS : 0 < VS) (hqS : 0 < qS) (eN0S : N0S = epsS * EcS ^ 2 / (qS * VS))
    (eR0S : R0S = VS ^ 2 / (epsS * muS * EcS ^ 3)) (eW0S : W0S = VS / EcS) :
    6 * W0S / 5 / (qS * muS * 5 * N0S / 12) + 2 * W0S / 5 / (qS * muS * 5 * N0S / 4) = 16 * R0S / 5 := by
  subst eW0S eR0S eN0S
  field_simp
  ring

end UniformAndTwoLayerDriftRegions
